import Mathlib

/-!
# Backscattering coefficient of a transistor from the temperature slope of its saturation current

Holes cross a saturated p-type transistor channel along z, from the source barrier top (z=0) to the non-injecting drain (z=L), as two steady, nondegenerate half-Maxwellian streams with net flux Fl and backscattering length lam. The gate fixes the charge at z=0, proportional to the overdrive V_G−V_T. In a uniform, temperature-independent field E, the potential energy falls by kT over the length l0 = kT/(qE). For a large total drop, xs = lam/l0 gives the backscattering coefficient r = 1/(1+xs). The ballistic ratio, the current over its value at r=0, is B = (1−r)/(1+r). Acoustic-phonon scattering gives xs ∝ T⁻²; other mobility laws or barrier shapes give xs ∝ T^(−kap). With saturation current I, sg = −d ln[I/(V_G−V_T)]/d ln T at fixed terminal voltages is the negated temperature slope, and xs = 2·kap/(1/2+sg)−2. The ratio of two temperatures is th = T₂/T₁.
-/

open Real

namespace BackscatteringCoefficientOfATransistorFrom

/-- In a uniform field, the backward flux F₋(z) = (Fl·l0/lam)(1 − exp((z − L)/l0)) satisfies the balance equation dF₋/dz − F₋/l0 = −Fl/lam. -/
theorem backward_flux_solves_balance_equation (z L l0 lam Fl : ℝ) (hz : 0 < z) (hL : 0 < L) (hl0 : 0 < l0) (hlam : 0 < lam)
    (hFl : 0 < Fl) :
    deriv (fun z ↦ Fl * l0 / lam * (1 - exp ((z - L) / l0))) z - Fl / lam * (1 - exp ((z - L) / l0)) = (-Fl) / lam := by
  have hder : HasDerivAt (fun z ↦ Fl * l0 / lam * (1 - exp ((z - L) / l0))) _ z :=
    ((((hasDerivAt_id' _).sub_const L).div_const l0).exp.const_sub 1).const_mul (Fl * l0 / lam)
  rw [hder.deriv]
  field_simp
  ring

/-- With the backscattering coefficient r = 1/(1 + xs), the ballistic ratio (1 − r)/(1 + r) equals xs/(xs + 2). -/
theorem ballistic_ratio_from_length_ratio (xs : ℝ) (hxs : 0 < xs) :
    (1 - 1 / (1 + xs)) / (1 + 1 / (1 + xs)) = xs / (xs + 2) := by
  field_simp
  ring

/-- For xs = 4/(1/2 + sg) − 2, with sg > 0 and nonzero denominators, the backscattering coefficient 1/(1 + xs) equals (1 + 2·sg)/(7 − 2·sg). -/
theorem backscattering_coefficient_from_temperature_slope (sg : ℝ) (hsg : 0 < sg) (hne : 1 + (4 / (1 / 2 + sg) - 2) ≠ 0) (hne1 : 7 - 2 * sg ≠ 0) :
    1 / (1 + (4 / (1 / 2 + sg) - 2)) = (1 + 2 * sg) / (7 - 2 * sg) := by
  grind

/-- For xs = 4/(1/2 + sg) − 2 with sg > 0, the ballistic ratio xs/(xs + 2) equals 3/4 − sg/2. -/
theorem ballistic_ratio_linear_in_temperature_slope (sg : ℝ) (hsg : 0 < sg) :
    (4 / (1 / 2 + sg) - 2) / (4 / (1 / 2 + sg)) = 3 / 4 - sg / 2 := by
  field_simp
  ring

/-- For xs = 2·kap/(1/2 + sg) − 2 with kap > 0 and sg > 0, the ballistic ratio xs/(xs + 2) equals 1 − (1/2 + sg)/kap. -/
theorem ballistic_ratio_for_general_exponent (kap sg : ℝ) (hkap : 0 < kap) (hsg : 0 < sg) :
    (2 * kap / (1 / 2 + sg) - 2) / (2 * kap / (1 / 2 + sg)) = 1 - (1 / 2 + sg) / kap := by
  field_simp

/-- If the length ratio is xs at T₁ and xs/th² at T₂, the quotient B₂/B₁ of the ballistic ratios at T₂ and T₁ equals (xs + 2)/(xs + 2·th²). -/
theorem quotient_of_ballistic_ratios_at_two_temperatures (xs th : ℝ) (hxs : 0 < xs) (hth : 0 < th) :
    xs / th ^ 2 / (xs / th ^ 2 + 2) / (xs / (xs + 2)) = (xs + 2) / (xs + 2 * th ^ 2) := by
  field_simp

end BackscatteringCoefficientOfATransistorFrom
